import Mathlib

/-!
# The core-level formula for the valence band offset in a four-level model

A semiconductor has core level xcs and valence level xvs; an oxide has xco and xvo (electron energies at zero potential). Electrons are independent, all levels are filled, and there is no hopping. Stacking them creates an interface dipole that lowers both oxide levels by xu = eV, where e > 0 is the elementary charge and V the oxide's potential minus the semiconductor's. The valence band offset is then xvs − xvo + xu.

A photoemission binding energy is the reference energy minus the level. The references are xm1 (semiconductor sample), xm2 (oxide sample) and xm3 (stack). The core-level formula combines binding energies as

K = (core − valence, semiconductor sample) − (core − valence, oxide sample) − (semiconductor core − oxide core, stack).

In the second theorem, xds and xdo raise the stack's semiconductor and oxide core levels, respectively, relative to their own valence levels.
-/

open Real

namespace TheCoreLevelFormulaForThe

/-- In the four-level model, the combination K of the six binding energies equals the valence band offset xvs − xvo + xu, whatever the core levels and the three reference energies are. -/
theorem core_level_formula_equals_valence_band_offset (xcs xvs xco xvo xu xm1 xm2 xm3 : ℝ) :
    xm1 - xcs - (xm1 - xvs) - (xm2 - xco - (xm2 - xvo)) - (xm3 - xcs - (xm3 - xco + xu)) = xvs - xvo + xu := by
  ring

/-- If the semiconductor and oxide core levels in the stack are raised by xds and xdo relative to their own valence levels, K minus the valence band offset equals xds − xdo. -/
theorem core_level_formula_error_equals_difference_of_core_shifts (xcs xvs xco xvo xu xm1 xm2 xm3 xds xdo : ℝ) :
    xm1 - xcs - (xm1 - xvs) - (xm2 - xco - (xm2 - xvo)) - (xm3 - xcs - xds - (xm3 - xco - xdo + xu)) - (xvs - xvo + xu) = xds - xdo := by
  ring

end TheCoreLevelFormulaForThe
